import Mathlib

/-!
# Geminate recombination of a diffusing neutral pair and the cage effect

Two neutral particles, created together, diffuse freely in three dimensions with relative diffusion coefficient Ds. At the contact distance Rs they react irreversibly, with intrinsic rate constant ks, or are reflected. kDs = 4π·Rs·Ds is the diffusion-controlled rate constant, phS = ks/(ks+kDs) the recombination probability of a pair born at contact, 1−phS its escape probability, and hS = (ks+kDs)/(kDs·Rs) an inverse length. The separation is rr; initially it is Rs+xo, so xo is the initial gap. q = √(s/Ds), with s the Laplace variable conjugate to time.

The cage is a shell of thickness dl and outer radius bS = Rs+dl. An encounter starts at contact and ends either on reaching bS or in reaction. Reaction has probability aS = ks/(ks+kbS), where kbS = kDs·bS/dl. From bS the pair returns to contact with probability Rs/bS.
-/

open Real

namespace GeminateRecombinationOfADiffusingNeutral

/-- For the stationary concentration profile 1 − phS·Rs/rr, normalised to 1 far away, the inward diffusive flux through the contact sphere equals ks times the contact value 1 − phS. -/
theorem stationary_profile_satisfies_radiation_condition (Rs Ds ks kDs phS : ℝ) (hRs : 0 < Rs) (hDs : 0 < Ds) (hks : 0 < ks)
    (ekDs : kDs = 4 * π * Rs * Ds) (ephS : phS = ks / (ks + kDs)) :
    4 * π * Rs ^ 2 * Ds * deriv (fun rr ↦ 1 - ks / (ks + 4 * π * Rs * Ds) * Rs / rr) Rs = ks * (1 - phS) := by
  subst ephS ekDs
  have hder : HasDerivAt (fun rr ↦ 1 - ks / (ks + 4 * π * Rs * Ds) * Rs / rr) _ Rs :=
    ((hasDerivAt_const _ (ks / (ks + 4 * π * Rs * Ds) * Rs)).fun_div (hasDerivAt_id' _) (by positivity)).const_sub 1
  rw [hder.deriv]
  field_simp
  ring

/-- The inverse length hS is the reciprocal of the contact distance multiplied by the escape probability of a contact pair. -/
theorem inverse_length_in_terms_of_escape_probability (Rs Ds ks kDs hS phS : ℝ) (hRs : 0 < Rs) (hDs : 0 < Ds) (hks : 0 < ks)
    (hne : (1 - phS) * Rs ≠ 0) (ekDs : kDs = 4 * π * Rs * Ds)
    (ehS : hS = (ks + kDs) / (kDs * Rs)) (ephS : phS = ks / (ks + kDs)) :
    hS = 1 / ((1 - phS) * Rs) := by
  subst ephS ehS ekDs
  field_simp
  ring

/-- The given expression for the Laplace transform of separation times probability density, taken at contact and multiplied by ks/Rs to give the transformed recombination rate, simplifies to (Rs/(Rs+xo))·phS·hS/(q+hS)·exp(−q·xo). -/
theorem laplace_transformed_rate_closed_form (xo q Rs Ds ks kDs hS phS : ℝ) (hxo : 0 < xo) (hq : 0 < q) (hRs : 0 < Rs) (hDs : 0 < Ds)
    (hks : 0 < ks) (ekDs : kDs = 4 * π * Rs * Ds) (ehS : hS = (ks + kDs) / (kDs * Rs))
    (ephS : phS = ks / (ks + kDs)) :
    ks * ((exp ((-q) * (xo - 0)) + (q - (ks + 4 * π * Rs * Ds) / (4 * π * Rs * Ds * Rs)) / (q + (ks + 4 * π * Rs * Ds) / (4 * π * Rs * Ds * Rs)) * exp ((-q) * (0 + xo))) / (8 * π * (Rs + xo) * Ds * q)) / Rs = Rs / (Rs + xo) * phS * hS / (q + hS) * exp ((-q) * xo) := by
  subst ephS ehS ekDs
  field_simp
  ring

/-- The steady-state rate constant kDs·phS equals the intrinsic rate constant times the escape probability of a contact pair. -/
theorem steady_state_constant_eq_intrinsic_times_escape (Rs Ds ks kDs phS : ℝ) (hRs : 0 < Rs) (hDs : 0 < Ds) (hks : 0 < ks)
    (ekDs : kDs = 4 * π * Rs * Ds) (ephS : phS = ks / (ks + kDs)) :
    kDs * phS = ks * (1 - phS) := by
  subst ephS ekDs
  field_simp
  ring

/-- The time scale 1/(hS²·Ds) of a contact pair equals the diffusion time Rs²/Ds times the square of its escape probability. -/
theorem contact_pair_time_scale_in_terms_of_escape_probability (Rs Ds ks kDs hS phS : ℝ) (hRs : 0 < Rs) (hDs : 0 < Ds) (hks : 0 < ks)
    (ekDs : kDs = 4 * π * Rs * Ds) (ehS : hS = (ks + kDs) / (kDs * Rs))
    (ephS : phS = ks / (ks + kDs)) :
    1 / (hS ^ 2 * Ds) = Rs ^ 2 / Ds * (1 - phS) ^ 2 := by
  subst ephS ehS ekDs
  field_simp
  ring

/-- The secondary recombination probability phS − aS of a contact pair is the product of the probability 1 − aS of leaving the cage, the return probability Rs/bS and the recombination probability phS from contact. -/
theorem secondary_recombination_eq_exit_times_return_times_yield (Rs Ds ks dl bS kDs kbS aS phS : ℝ) (hRs : 0 < Rs) (hDs : 0 < Ds) (hks : 0 < ks)
    (hdl : 0 < dl) (ebS : bS = Rs + dl) (ekDs : kDs = 4 * π * Rs * Ds)
    (ekbS : kbS = kDs * bS / dl) (eaS : aS = ks / (ks + kbS)) (ephS : phS = ks / (ks + kDs)) :
    phS - aS = (1 - aS) * Rs / bS * phS := by
  subst ephS eaS ekbS ekDs ebS
  field_simp
  ring

end GeminateRecombinationOfADiffusingNeutral
